import Mathlib

/-!
# Einstein coefficients, line strength and oscillator strength for degenerate levels

An atom in isotropic, unpolarised radiation has ga lower and gb upper states, equally populated within each level. Units are SI: cl is the speed of light, hb is ħ (h = 2π·hb), ep is ε₀, mel the electron mass, qq the elementary charge. w is the angular frequency 2πν; y is the frequency ν in the mode count, otherwise the wavenumber ν/cl; x = hν/(k_B·T). Bs is the stimulated-emission coefficient B₂₁, referred to energy density per unit ν. Dd is D = 8πhν³/cl³, so Planck's density is D/(eˣ−1). Sl is the line strength, the squared electric dipole matrix elements summed over both levels' states. Taken as given are the Einstein relations A₂₁ = D·B₂₁ (spontaneous emission) and ga·B₁₂ = gb·B₂₁ (absorption), the perturbative result B₂₁ = Sl/(6·ep·hb²·gb), and the oscillator-strength definition ga·f₁₂ = 2·mel·w·Sl/(3·hb·qq²).
-/

open Real

namespace EinsteinCoefficientsLineStrengthAndOscillator

/-- The number of electromagnetic modes per unit volume below the frequency ν, counted with two polarisations in a wave-vector sphere of radius 2πν/c, has the derivative 8πν²/c³ with respect to ν. -/
theorem mode_density_per_unit_frequency (y cl : ℝ) (hy : 0 < y) (hcl : 0 < cl) :
    deriv (fun y ↦ 2 * (4 * π / 3) * (2 * π * y / cl) ^ 3 / (2 * π) ^ 3) y = 8 * π * y ^ 2 / cl ^ 3 := by
  have hder : HasDerivAt (fun y ↦ 2 * (4 * π / 3) * (2 * π * y / cl) ^ 3 / (2 * π) ^ 3) _ y :=
    (((((hasDerivAt_id' _).const_mul (2 * π)).div_const cl).fun_pow 3).const_mul (2 * (4 * π / 3))).div_const ((2 * π) ^ 3)
  rw [hder.deriv]
  grind

/-- For a mode with the partition function Z = 1/(1 − e⁻ˣ), the mean photon number −d(ln Z)/dx equals 1/(eˣ − 1). -/
theorem mean_photon_number_from_partition_function (x : ℝ) (hx : 0 < x) (hne : 1 - exp (-x) ≠ 0) (hne1 : exp x - 1 ≠ 0) :
    -deriv (fun x ↦ log (1 / (1 - exp (-x)))) x = 1 / (exp x - 1) := by
  have hder : HasDerivAt (fun x ↦ log (1 / (1 - exp (-x)))) _ x :=
    ((hasDerivAt_const _ 1).fun_div ((hasDerivAt_id' _).fun_neg.exp.const_sub 1) hne).log (by positivity)
  rw [hder.deriv]
  simp only [Real.exp_add, Real.exp_sub, Real.exp_neg]
  field_simp
  ring

/-- With A₂₁ = D·B₂₁, B₁₂ = (gb/ga)·B₂₁ and the Boltzmann population ratio (gb/ga)·e⁻ˣ, spontaneous plus stimulated emission equals absorption in the Planck field. Both rates are counted per atom in the lower level. -/
theorem einstein_relations_give_detailed_balance (x ga gb Bs Dd : ℝ) (hx : 0 < x) (hga : 0 < ga) (hgb : 0 < gb) (hBs : 0 < Bs)
    (hDd : 0 < Dd) (hne : exp x - 1 ≠ 0) :
    gb / ga * exp (-x) * (Dd * Bs + Bs * Dd / (exp x - 1)) = gb * Bs / ga * Dd / (exp x - 1) := by
  simp only [Real.exp_add, Real.exp_sub, Real.exp_neg]
  field_simp
  ring

/-- In terms of the angular frequency, the factor D = 8πhν³/c³ equals 2ħω³/(πc³). -/
theorem planck_prefactor_in_angular_frequency (w hb cl : ℝ) (hw : 0 < w) (hhb : 0 < hb) (hcl : 0 < cl) :
    8 * π * (2 * π * hb) * (w / (2 * π)) ^ 3 / cl ^ 3 = 2 * hb * w ^ 3 / (π * cl ^ 3) := by
  field_simp
  ring

/-- The spontaneous rate A₂₁ = (8πhν³/c³)·B₂₁ equals ħω³/(π²c³) times 2π·B₂₁, the stimulated-emission coefficient for energy density per unit angular frequency. -/
theorem einstein_relation_per_unit_angular_frequency (w hb cl Bs : ℝ) (hw : 0 < w) (hhb : 0 < hb) (hcl : 0 < cl) (hBs : 0 < Bs) :
    8 * π * (2 * π * hb) * (w / (2 * π)) ^ 3 / cl ^ 3 * Bs = hb * w ^ 3 / (π ^ 2 * cl ^ 3) * (2 * π * Bs) := by
  field_simp
  ring

/-- With the wavenumber y = ν/c, the spontaneous rate A₂₁ = (8πhν³/c³)·B₂₁ equals 8πhc·y³ times B₂₁/c, the stimulated-emission coefficient for energy density per unit wavenumber. -/
theorem einstein_relation_per_unit_wavenumber (y hb cl Bs : ℝ) (hy : 0 < y) (hhb : 0 < hb) (hcl : 0 < cl) (hBs : 0 < Bs) :
    8 * π * (2 * π * hb) * (cl * y) ^ 3 / cl ^ 3 * Bs = 8 * π * (2 * π * hb) * cl * y ^ 3 * (Bs / cl) := by
  field_simp

/-- Multiplying B₂₁ = Sl/(6ε₀ħ²·gb) by 8πhν³/c³ gives the spontaneous rate A₂₁ = ω³·Sl/(3πε₀ħc³·gb). -/
theorem spontaneous_rate_from_line_strength (w hb cl ep Sl gb : ℝ) (hw : 0 < w) (hhb : 0 < hb) (hcl : 0 < cl) (hep : 0 < ep)
    (hSl : 0 < Sl) (hgb : 0 < gb) :
    8 * π * (2 * π * hb) * (w / (2 * π)) ^ 3 / cl ^ 3 * Sl / (6 * ep * hb ^ 2 * gb) = w ^ 3 * Sl / (3 * π * ep * hb * cl ^ 3 * gb) := by
  field_simp
  ring

/-- The weighted spontaneous rate gb·A₂₁ = ω³·Sl/(3πε₀ħc³) equals e²ω²/(2πε₀mₑc³) times the weighted oscillator strength ga·f₁₂ = 2mₑω·Sl/(3ħe²). -/
theorem spontaneous_rate_from_oscillator_strength (w hb cl ep mel qq Sl : ℝ) (hw : 0 < w) (hhb : 0 < hb) (hcl : 0 < cl) (hep : 0 < ep)
    (hmel : 0 < mel) (hqq : 0 < qq) (hSl : 0 < Sl) :
    w ^ 3 * Sl / (3 * π * ep * hb * cl ^ 3) = qq ^ 2 * w ^ 2 / (2 * π * ep * mel * cl ^ 3) * (2 * mel * w * Sl / (3 * hb * qq ^ 2)) := by
  field_simp

/-- With ω = 2πc·y for the wavenumber y, the factor e²ω²/(2πε₀mₑc³) that turns ga·f₁₂ into gb·A₂₁ equals 2πe²/(ε₀mₑc) times y². -/
theorem rate_to_oscillator_strength_factor_in_wavenumber (y cl ep mel qq : ℝ) (hy : 0 < y) (hcl : 0 < cl) (hep : 0 < ep) (hmel : 0 < mel)
    (hqq : 0 < qq) :
    qq ^ 2 * (2 * π * cl * y) ^ 2 / (2 * π * ep * mel * cl ^ 3) = 2 * π * qq ^ 2 / (ep * mel * cl) * y ^ 2 := by
  field_simp

end EinsteinCoefficientsLineStrengthAndOscillator
